import Mathlib

/-!
# Axial intensity and Gaussian trial energy in the 1s-state model of electron channelling

A fast electron of relativistic mass m travels along an isolated atomic column with projected potential −U₀ exp(−R²/w²), where R is the distance from the axis. In the 1s-state model, only the lowest bound state φ (positive, normalised) changes phase with depth z; the rest of the incident unit plane wave is held fixed. The axial intensity is then 1 + 4W(W − 1) sin²(πz/D), with D the depth period. The symbol cc denotes the axial weight W = φ(0) ∫φ d²R.

A Gaussian trial function proportional to exp(−R²/(2b²)) has energy E given by E/K = 1/q − (U₀/K)/(1 + q), where q = b²/w² and K = ħ²/(2mw²). For U₀ > K, the symbol u denotes √(U₀/K) − 1 > 0, so U₀/K = (1 + u)². The condition dE/dq = 0 selects q = 1/u.
-/

open Real

namespace AxialIntensityAndGaussianTrialEnergy

/-- At half the depth period, where πz/D = π/2, the axial intensity of the 1s-state model equals (2·cc − 1)², with cc the axial weight. -/
theorem axial_intensity_at_half_period (cc : ℝ) (hcc : 0 < cc) :
    1 + 4 * cc * (cc - 1) * (sin (π / 2)) ^ 2 = (2 * cc - 1) ^ 2 := by
  simp
  ring

/-- For a well of depth U₀/K = (1 + u)² with u > 0, the Gaussian trial energy at q = 1/u equals −u² in units of K. -/
theorem gaussian_trial_energy_at_q_eq_inv_u (u : ℝ) (hu : 0 < u) :
    1 / (1 / u) - (1 + u) ^ 2 / (1 + 1 / u) = -u ^ 2 := by
  field_simp
  ring

end AxialIntensityAndGaussianTrialEnergy
